import Mathlib

/-!
# Stored energy, delivered power and stage currents of a cross-coupled sense amplifier

Two identical inverting stages each drive the other's input; their outputs are nodes 1 and 2. Each node has constant capacitance Ca to ground, Cb joins the nodes, and CD = Ca + 2·Cb. At balance both nodes sit at voltage VM. With difference voltage x and common-mode deviation y, node 1 is at VM + y + x/2 and node 2 at VM + y − x/2. Each stage has transconductance gA and output conductance gb at balance, and Ga = gA − gb. For input and output deviations v_in and v_out from VM, a stage delivers into its output node the current −gA·v_in − gb·v_out (linear model) or −gA·v_in·(1 − v_in²/Ua²) − gb·v_out (cubic model, voltage scale Ua). f1 and f2 are the cubic-model currents into nodes 1 and 2. Ca, Cb, VM, x, y, gb, Ga and Ua are assumed positive wherever they appear.
-/

open Real

namespace StoredEnergyDeliveredPowerAndStage

/-- With the nodes at VM + x/2 and VM − x/2, the two grounded capacitors and the coupling capacitor together store the energy Ca·VM² + CD·x²/4. -/
theorem stored_energy_at_zero_common_mode (Ca Cb VM x CD : ℝ) (hCa : 0 < Ca) (hCb : 0 < Cb) (hVM : 0 < VM) (hx : 0 < x)
    (eCD : CD = Ca + 2 * Cb) :
    Ca / 2 * ((VM + x / 2) ^ 2 + (VM - x / 2) ^ 2) + Cb / 2 * x ^ 2 = Ca * VM ^ 2 + CD * x ^ 2 / 4 := by
  subst eCD
  ring

/-- With the nodes at VM + x/2 and VM − x/2 and linear stages, the power delivered to the capacitors, the sum over both nodes of voltage times entering current, is Ga·x²/2. -/
theorem linear_stage_power_at_zero_common_mode (gb Ga VM x gA : ℝ) (hgb : 0 < gb) (hGa : 0 < Ga) (hVM : 0 < VM) (hx : 0 < x)
    (egA : gA = gb + Ga) :
    (VM + x / 2) * (gA * x / 2 - gb * x / 2) + (VM - x / 2) * ((-gA) * x / 2 + gb * x / 2) = Ga * x ^ 2 / 2 := by
  subst egA
  ring

/-- In the cubic model, at difference voltage x and common-mode deviation y, the currents into the two nodes differ by f1 − f2 = (Ga − (gA/Ua²)·(3y² + x²/4))·x. -/
theorem cubic_stage_current_difference (gb Ga Ua x y gA f1 f2 : ℝ) (hgb : 0 < gb) (hGa : 0 < Ga) (hUa : 0 < Ua) (hx : 0 < x)
    (hy : 0 < y) (egA : gA = gb + Ga)
    (ef1 : f1 = (-gA) * (y - x / 2) * (1 - (y - x / 2) ^ 2 / Ua ^ 2) - gb * (y + x / 2))
    (ef2 : f2 = (-gA) * (y + x / 2) * (1 - (y + x / 2) ^ 2 / Ua ^ 2) - gb * (y - x / 2)) :
    f1 - f2 = (Ga - gA / Ua ^ 2 * (3 * y ^ 2 + x ^ 2 / 4)) * x := by
  subst ef2 ef1 egA
  ring

end StoredEnergyDeliveredPowerAndStage
